import Mathlib

/-!
# Four-level model of the ortho-to-para ratio of a bent dihydride: a bound on the mean energy difference

A bent molecule H₂X in thermal equilibrium at temperature T is modelled as a rigid rotor with constants As > Bs > Cs > 0 (energies in kelvin). Only the four levels with J ≤ 1 are kept. Under a half turn about the symmetry axis, those at 0 and As + Cs are even, and those at Bs + Cs and As + Bs odd; each J = 1 level is threefold degenerate. In the vibrational ground state odd levels are ortho, and the ortho-to-para ratio R₀ obeys d ln R₀/dT = G/T², where G is the odd levels' mean energy minus the even levels'.

With Boltzmann factors y = exp(−(As + Cs)/T) and w = exp(−(As − Cs)/T),

G = Bs + Cs + (As − Cs)·w/(1+w) − 3(As + Cs)·y/(1+3y).

Since w > y, replacing w by y gives a lower bound g(y) on G.
-/

open Real

namespace FourLevelModelOfTheOrtho

/-- For y > 0, the derivative of g with respect to the Boltzmann factor y is (As − Cs)/(1 + y)² − 3(As + Cs)/(1 + 3y)². -/
theorem derivative_of_energy_difference_lower_bound (As Bs Cs y : ℝ) (hAs : 0 < As) (hBs : 0 < Bs) (hCs : 0 < Cs) (hy : 0 < y) :
    deriv (fun y ↦ Bs + Cs + (As - Cs) * y / (1 + y) - (As + Cs) * 3 * y / (1 + 3 * y)) y = (As - Cs) / (1 + y) ^ 2 - 3 * (As + Cs) / (1 + 3 * y) ^ 2 := by
  have hder : HasDerivAt (fun y ↦ Bs + Cs + (As - Cs) * y / (1 + y) - (As + Cs) * 3 * y / (1 + 3 * y)) _ y :=
    ((((hasDerivAt_id' _).const_mul (As - Cs)).fun_div ((hasDerivAt_id' _).const_add 1) (by positivity)).const_add (Bs + Cs)).fun_sub (((hasDerivAt_id' _).const_mul ((As + Cs) * 3)).fun_div (((hasDerivAt_id' _).const_mul 3).const_add 1) (by positivity))
  rw [hder.deriv]
  ring

/-- For y > 0, the expression for dg/dy with 1 + 3y replaced by 2(1 + y) in its second denominator equals (As − 7Cs)/(4(1 + y)²). -/
theorem derivative_with_replaced_denominator_simplifies (As Cs y : ℝ) (hAs : 0 < As) (hCs : 0 < Cs) (hy : 0 < y) :
    (As - Cs) / (1 + y) ^ 2 - 3 * (As + Cs) / (2 * (1 + y)) ^ 2 = (As - 7 * Cs) / (4 * (1 + y) ^ 2) := by
  field_simp
  ring

/-- At y = 1, the value of the Boltzmann factor at infinite temperature, g equals Bs − (As + Cs)/4. -/
theorem energy_difference_lower_bound_at_y_one (As Bs Cs : ℝ) (hAs : 0 < As) (hBs : 0 < Bs) (hCs : 0 < Cs) :
    Bs + Cs + (As - Cs) * 1 / (1 + 1) - (As + Cs) * 3 * 1 / (1 + 3 * 1) = Bs - (As + Cs) / 4 := by
  ring

end FourLevelModelOfTheOrtho
